import Mathlib

/-!
# Capacitance of a coaxial gate overlap around a wire

A conducting cylindrical wire of radius R is surrounded by a gate over an axial length L. The gap is filled by a dielectric of thickness t and uniform absolute permittivity ep, so the inner face of the gate has radius R + t. The dielectric holds no free charge, the field is taken as radial, and end fringes are neglected. V is the potential of the gate face minus that of the wire surface, where the potential is set to zero. At distance r from the wire axis, the potential in the dielectric is V · log(r/R) / log(1 + t/R), with log the natural logarithm. Csym = 2π · ep · L / log(1 + t/R) is the capacitance of the overlap, and x is the thickness ratio t/R.
-/

open Real

namespace CapacitanceOfACoaxialGateOverlap

/-- The expression for the potential in the dielectric takes the value V at the gate face, r = R + t. -/
theorem potential_at_gate_face (R t V : ℝ) (hR : 0 < R) (ht : 0 < t) (hV : 0 < V) (hne : log (1 + t / R) ≠ 0) :
    V * log ((R + t) / R) / log (1 + t / R) = V := by
  grind

/-- The area of the gate face within the overlap, times the permittivity and the radial derivative of the potential there, equals the capacitance times the voltage. -/
theorem gate_charge_eq_capacitance_mul_voltage (R t L V ep Csym : ℝ) (hR : 0 < R) (ht : 0 < t) (hL : 0 < L) (hV : 0 < V) (hep : 0 < ep)
    (hne : log (1 + t / R) ≠ 0) (eCsym : Csym = 2 * π * ep * L / log (1 + t / R)) :
    2 * π * (R + t) * L * ep * deriv (fun r ↦ V * log (r / R) / log (1 + t / R)) (R + t) = Csym * V := by
  subst eCsym
  have hder : HasDerivAt (fun r ↦ V * log (r / R) / log (1 + t / R)) _ (R + t) :=
    ((((hasDerivAt_id' _).div_const R).log (by positivity)).const_mul V).div_const (log (1 + t / R))
  rw [hder.deriv]
  field_simp

/-- For a positive thickness ratio x, the derivative of log(1 + x) − 2x/(2 + x) with respect to x is x²/((1 + x)(2 + x)²). -/
theorem deriv_log_sub_rational_bound (x : ℝ) (hx : 0 < x) :
    deriv (fun x ↦ log (1 + x) - 2 * x / (2 + x)) x = x ^ 2 / ((1 + x) * (2 + x) ^ 2) := by
  have hder : HasDerivAt (fun x ↦ log (1 + x) - 2 * x / (2 + x)) _ x :=
    (((hasDerivAt_id' _).const_add 1).log (by positivity)).fun_sub (((hasDerivAt_id' _).const_mul 2).fun_div ((hasDerivAt_id' _).const_add 2) (by positivity))
  rw [hder.deriv]
  field_simp
  ring

/-- At fixed wire radius, the relative change of the capacitance per relative change of the dielectric thickness is −(t/R)/((1 + t/R) log(1 + t/R)). -/
theorem relative_sensitivity_to_dielectric_thickness (R t L ep Csym : ℝ) (hR : 0 < R) (ht : 0 < t) (hL : 0 < L) (hep : 0 < ep)
    (hne : log (1 + t / R) ≠ 0) (hne1 : Csym ≠ 0) (hne2 : (1 + t / R) * log (1 + t / R) ≠ 0)
    (eCsym : Csym = 2 * π * ep * L / log (1 + t / R)) :
    t * deriv (fun t ↦ 2 * π * ep * L / log (1 + t / R)) t / Csym = (-(t / R)) / ((1 + t / R) * log (1 + t / R)) := by
  subst eCsym
  have hder : HasDerivAt (fun t ↦ 2 * π * ep * L / log (1 + t / R)) _ t :=
    (hasDerivAt_const _ (2 * π * ep * L)).fun_div ((((hasDerivAt_id' _).div_const R).const_add 1).log (by positivity)) hne
  rw [hder.deriv]
  field_simp
  ring

/-- At fixed dielectric thickness, the relative change of the capacitance per relative change of the wire radius is (t/R)/((1 + t/R) log(1 + t/R)). -/
theorem relative_sensitivity_to_wire_radius (R t L ep Csym : ℝ) (hR : 0 < R) (ht : 0 < t) (hL : 0 < L) (hep : 0 < ep)
    (hne : log (1 + t / R) ≠ 0) (hne1 : Csym ≠ 0) (hne2 : (1 + t / R) * log (1 + t / R) ≠ 0)
    (eCsym : Csym = 2 * π * ep * L / log (1 + t / R)) :
    R * deriv (fun R ↦ 2 * π * ep * L / log (1 + t / R)) R / Csym = t / R / ((1 + t / R) * log (1 + t / R)) := by
  subst eCsym
  have hder : HasDerivAt (fun R ↦ 2 * π * ep * L / log (1 + t / R)) _ R :=
    (hasDerivAt_const _ (2 * π * ep * L)).fun_div ((((hasDerivAt_const _ t).fun_div (hasDerivAt_id' _) (by positivity)).const_add 1).log (by positivity)) hne
  rw [hder.deriv]
  field_simp
  ring

/-- If the wire radius changes while the inner radius R + t of the gate stays fixed, the relative change of the capacitance per relative change of the wire radius is 1/log(1 + t/R). -/
theorem relative_sensitivity_to_wire_radius_at_fixed_gate_radius (R t L ep Csym : ℝ) (hR : 0 < R) (ht : 0 < t) (hL : 0 < L) (hep : 0 < ep)
    (hne : log (1 + t / R) ≠ 0) (hne1 : Csym ≠ 0)
    (eCsym : Csym = 2 * π * ep * L / log (1 + t / R)) :
    R * (deriv (fun R ↦ 2 * π * ep * L / log (1 + t / R)) R - deriv (fun t ↦ 2 * π * ep * L / log (1 + t / R)) t) / Csym = 1 / log (1 + t / R) := by
  subst eCsym
  have hder1 : HasDerivAt (fun R ↦ 2 * π * ep * L / log (1 + t / R)) _ R :=
    (hasDerivAt_const _ (2 * π * ep * L)).fun_div ((((hasDerivAt_const _ t).fun_div (hasDerivAt_id' _) (by positivity)).const_add 1).log (by positivity)) hne
  have hder2 : HasDerivAt (fun t ↦ 2 * π * ep * L / log (1 + t / R)) _ t :=
    (hasDerivAt_const _ (2 * π * ep * L)).fun_div ((((hasDerivAt_id' _).div_const R).const_add 1).log (by positivity)) hne
  rw [hder1.deriv, hder2.deriv]
  field_simp
  ring

end CapacitanceOfACoaxialGateOverlap
